import Mathlib

/-!
# Velocity variables for elastic electron cooling in an afterglow

In a field-free afterglow, electrons of mass m1 and temperature T_e cool by elastic collisions with atoms of mass m2 and temperature T_g. Both species have drift-free Maxwellian distributions, and the velocities of the partners are uncorrelated before a collision. The variances of one Cartesian velocity component are pp = k_B·T_e/m1 for electrons and qq = k_B·T_g/m2 for atoms, with k_B Boltzmann's constant. Masses and variances are positive.

Let v and w be the electron and atom velocity components along one axis; their joint distribution is proportional to exp(−(v²/pp + w²/qq)/2). To average the energy exchange over both distributions, v and w are replaced by the relative velocity component gx = v − w and the weighted mean Uu = (qq·v + pp·w)/(pp + qq). Then v = Uu + pp·gx/(pp + qq) and w = Uu − qq·gx/(pp + qq).
-/

open Real

namespace VelocityVariablesForElasticElectronCooling

/-- Written in Uu and gx, the quadratic form v²/pp + w²/qq in the exponent of the joint Maxwellian equals (pp + qq)·Uu²/(pp·qq) + gx²/(pp + qq), with no cross term. -/
theorem maxwellian_exponent_separates (pp qq Uu gx : ℝ) (hpp : 0 < pp) (hqq : 0 < qq) :
    (Uu + pp * gx / (pp + qq)) ^ 2 / pp + (Uu - qq * gx / (pp + qq)) ^ 2 / qq = (pp + qq) * Uu ^ 2 / (pp * qq) + gx ^ 2 / (pp + qq) := by
  field_simp
  ring

/-- The centre-of-mass velocity component (m1·v + m2·w)/(m1 + m2) equals Uu plus the relative velocity component gx multiplied by (m1·pp − m2·qq)/((m1 + m2)·(pp + qq)). -/
theorem centre_of_mass_velocity_in_separated_variables (m1 m2 pp qq Uu gx : ℝ) (hm1 : 0 < m1) (hm2 : 0 < m2) (hpp : 0 < pp) (hqq : 0 < qq) :
    (m1 * (Uu + pp * gx / (pp + qq)) + m2 * (Uu - qq * gx / (pp + qq))) / (m1 + m2) = Uu + (m1 * pp - m2 * qq) * gx / ((m1 + m2) * (pp + qq)) := by
  field_simp
  ring

end VelocityVariablesForElasticElectronCooling
